import Mathlib

/-!
# Pressure disturbances and getter consumption in a reactive sputter chamber

A sputter chamber at fixed gas temperature receives a constant inlet flow of reactive gas, which is removed by pumps and gettered by deposited metal. The gas is well mixed, and the surface coverage has its steady value at each momentary pressure. Gas flows are throughputs (pressure times volume per time).

Ss is the total pumping speed for the reactive gas, independent of pressure, and Vs the chamber volume. A small deviation of the partial pressure from its steady value is d0 at time zero; t is the time. The derivative of the getter consumption with respect to partial pressure, at the steady pressure, is b, here positive.

In the model getter, p is the partial pressure of the reactive gas, Ks the pumping speed of the unsaturated getter and pz the pressure of half saturation. The unsaturated fraction of its surface is 1/(1 + (p/pz)²), and the getter consumption is Ks·p times this fraction.
-/

open Real

namespace PressureDisturbancesAndGetterConsumptionIn

/-- A pressure deviation d0·exp(−(Ss + b)·t/Vs) satisfies the linearised gas balance: the chamber volume times its time derivative equals −(Ss + b) times the deviation. -/
theorem exponential_disturbance_satisfies_linearised_gas_balance (Ss Vs t d0 b : ℝ) (hSs : 0 < Ss) (hVs : 0 < Vs) (ht : 0 < t) (hd0 : 0 < d0) (hb : 0 < b) :
    Vs * deriv (fun t ↦ d0 * exp ((-(Ss + b)) * t / Vs)) t = (-(Ss + b)) * d0 * exp ((-(Ss + b)) * t / Vs) := by
  have hder : HasDerivAt (fun t ↦ d0 * exp ((-(Ss + b)) * t / Vs)) _ t :=
    (((hasDerivAt_id' _).const_mul (-(Ss + b))).div_const Vs).exp.const_mul d0
  rw [hder.deriv]
  field_simp

/-- The derivative of the model getter's consumption Ks·p/(1 + (p/pz)²) with respect to the partial pressure p is −Ks·((p/pz)² − 1)/(1 + (p/pz)²)². -/
theorem deriv_of_model_getter_consumption (p pz Ks : ℝ) (hp : 0 < p) (hpz : 0 < pz) (hKs : 0 < Ks) :
    deriv (fun p ↦ Ks * p / (1 + (p / pz) ^ 2)) p = (-Ks) * ((p / pz) ^ 2 - 1) / (1 + (p / pz) ^ 2) ^ 2 := by
  have hder : HasDerivAt (fun p ↦ Ks * p / (1 + (p / pz) ^ 2)) _ p :=
    ((hasDerivAt_id' _).const_mul Ks).fun_div ((((hasDerivAt_id' _).div_const pz).fun_pow 2).const_add 1) (by positivity)
  rw [hder.deriv]
  ring

end PressureDisturbancesAndGetterConsumptionIn
